import Mathlib

/-!
# Coulomb bound on pseudopotential depth and the hydrogen 2s pseudopotential

In Hartree atomic units, the pseudo and all-electron radial functions u_PS and u_AE share energy E and angular momentum l, and match in value and slope at the core radius r_c. If both are regular and nodeless and the all-electron potential V_AE increases with r, the pseudopotential obeys min V_PS < V_AE(r_c), a bound assumed here. For V_AE = −Z/r, with nuclear charge Z, the nodeless u_AE peaks at r = (l+1)²/Z.

For hydrogen 2s (one node, l = 0, E = −1/8), take r_c = 4, x = r/r_c, tx = 1−x² and u_PS = r·exp(p). Matching two derivatives gives p = const − tx²/2 + g·tx³, where norm conservation fixes the coefficient g. Then qx is dp/d(tx), and −1+6g·tx is d²p/d(tx)². The radial equation gives V_PS = E + [−3qx + 2x²(−1+6g·tx+qx²)]/r_c².
-/

open Real

namespace CoulombBoundOnPseudopotentialDepthAnd

/-- At the core radius r_c = (l+1)²/Z, the maximum of the nodeless radial function, the Coulomb potential −Z/r_c equals −Z²/(l+1)². -/
theorem coulomb_potential_at_orbital_maximum (Z l : ℝ) (hZ : 0 < Z) (hne : (l + 1) ^ 2 / Z ≠ 0) (hne1 : (l + 1) ^ 2 ≠ 0) :
    (-Z) / ((l + 1) ^ 2 / Z) = (-Z ^ 2) / (l + 1) ^ 2 := by
  field_simp

/-- For r_c = (l+1)²/Z, the value −Z²/(l+1)² of the bound equals −(l+1)²/r_c². -/
theorem coulomb_bound_in_terms_of_core_radius (Z l : ℝ) (hZ : 0 < Z) (hne : ((l + 1) ^ 2 / Z) ^ 2 ≠ 0) (hne1 : (l + 1) ^ 2 ≠ 0) :
    (-(l + 1) ^ 2) / ((l + 1) ^ 2 / Z) ^ 2 = (-Z ^ 2) / (l + 1) ^ 2 := by
  field_simp

/-- For any g, the hydrogen 2s pseudopotential with r_c = 4 satisfies 16(V_PS + 1/4) = tx(5 − 9g·tx) + 12g·x²·tx + 2x²·qx². Here V_PS + 1/4 is its offset from the Coulomb value −1/4 at the core radius. -/
theorem hydrogen_2s_pseudopotential_offset_formula (x g tx qx : ℝ) (hx : 0 < x) (etx : tx = 1 - x ^ 2) (eqx : qx = (-tx) + 3 * g * tx ^ 2) :
    16 * ((-1) / 8 + ((-3) * qx + 2 * x ^ 2 * ((-1) + 6 * g * tx + qx ^ 2)) / 16 + 1 / 4) = tx * (5 - 9 * g * tx) + 12 * g * x ^ 2 * tx + 2 * x ^ 2 * qx ^ 2 := by
  subst eqx etx
  ring

end CoulombBoundOnPseudopotentialDepthAnd
